import Mathlib

/-!
# Permittivity of a dielectric with elliptical voids: confocal cells and the dilute formula

A dielectric of relative permittivity kd contains long, parallel voids of permittivity 1 that cover an area fraction g of the cross-section. The applied field is perpendicular to their length. Each void is an ellipse with semi-axis a along the field and b across it, and n = b/(a + b). We write D2 = kd − n(kd − 1).

Two expressions for the relative permittivity along the field are taken as given. For dilute voids, each responding as if alone, it is kd − g·kd(kd − 1)/D2. In the cell model, each void is surrounded by dielectric out to a confocal ellipse with semi-axes A along the field and B across it, and n2 = B/(A + B). The permittivity is then kd − g·kd(kd − 1)/(D2 + g·n2(kd − 1)).
-/

open Real

namespace PermittivityOfADielectricWithElliptical

/-- The permittivity in the confocal-cell model minus the permittivity in the dilute formula equals g²·n2·kd(kd − 1)² / (D2·(D2 + g·n2(kd − 1))). -/
theorem cell_permittivity_sub_dilute_permittivity (kd g n n2 D2 : ℝ) (hkd : 0 < kd) (hg : 0 < g) (hn : 0 < n) (hn2 : 0 < n2)
    (hne : D2 + g * n2 * (kd - 1) ≠ 0) (hne1 : D2 ≠ 0)
    (hne2 : D2 * (D2 + g * n2 * (kd - 1)) ≠ 0) (eD2 : D2 = kd - n * (kd - 1)) :
    kd - g * kd * (kd - 1) / (D2 + g * n2 * (kd - 1)) - (kd - g * kd * (kd - 1) / D2) = g ^ 2 * n2 * kd * (kd - 1) ^ 2 / (D2 * (D2 + g * n2 * (kd - 1))) := by
  subst eD2
  grind

/-- The dilute reduction of the permittivity per unit area fraction, kd(kd − 1)/(kd − n(kd − 1)), has the derivative kd(kd − 1)²/D2² with respect to n at fixed kd. -/
theorem deriv_dilute_reduction_wrt_shape_factor (kd n D2 : ℝ) (hkd : 0 < kd) (hn : 0 < n) (hne : kd - n * (kd - 1) ≠ 0)
    (hne1 : D2 ^ 2 ≠ 0) (eD2 : D2 = kd - n * (kd - 1)) :
    deriv (fun n ↦ kd * (kd - 1) / (kd - n * (kd - 1))) n = kd * (kd - 1) ^ 2 / D2 ^ 2 := by
  subst eD2
  have hder : HasDerivAt (fun n ↦ kd * (kd - 1) / (kd - n * (kd - 1))) _ n :=
    (hasDerivAt_const _ (kd * (kd - 1))).fun_div (((hasDerivAt_id' _).mul_const (kd - 1)).const_sub kd) hne
  rw [hder.deriv]
  ring

end PermittivityOfADielectricWithElliptical
